import Mathlib

/-!
# Static-field tunnelling rate: the hydrogen ground state and a zero-range s state

In atomic units, an electron bound with energy −k²/2 (k > 0) escapes in a uniform electric field of strength Fs > 0. Its field-free wave function has the tail C k^(3/2) (kr)^(n−1) exp(−kr) Y_lm, where n = Z/k and Z is the core charge. For Fs ≪ k³ the leading-order tunnelling rate, taken here as a premise, is

w = C² f (k²/2) (2k³/Fs)^(2n−|m|−1) exp(−2k³/(3Fs)),

where the angular factor f equals 1 for s states. The theorems simplify this expression algebraically in two cases. The hydrogen ground state has k = n = 1, m = 0 and C = 2, so the power 2n−|m|−1 is 1. An s state in a zero-range potential, a model of H⁻, has n = m = 0 and C² = 2, so the power is −1.
-/

open Real

namespace StaticFieldTunnellingRateTheHydrogen

/-- With the hydrogen ground-state values C = 2 and k = n = f = 1, m = 0, the leading-order rate expression equals (4/Fs) exp(−2/(3Fs)). -/
theorem hydrogen_ground_state_rate_simplifies (Fs : ℝ) (hFs : 0 < Fs) :
    2 ^ 2 * (1 / 2) * (2 / Fs) * exp ((-2) / (3 * Fs)) = 4 / Fs * exp ((-2) / (3 * Fs)) := by
  ring

/-- With the values C² = 2, f = 1 and n = m = 0 of an s state in a zero-range potential, the leading-order rate expression equals (Fs/(2k)) exp(−2k³/(3Fs)). -/
theorem zero_range_s_state_rate_simplifies (k Fs : ℝ) (hk : 0 < k) (hFs : 0 < Fs) :
    2 * k ^ 2 / 2 * (1 / (2 * k ^ 3 / Fs)) * exp ((-2) * k ^ 3 / (3 * Fs)) = Fs / (2 * k) * exp ((-2) * k ^ 3 / (3 * Fs)) := by
  field_simp

end StaticFieldTunnellingRateTheHydrogen
